import Mathlib

/-!
# Momentum scaling and first Airy correction for a Franck-Condon overlap at a difference-potential extremum

Two atoms of reduced mass μ (mass) absorb a photon hν near an extremum ΔV₀ of a parabolic difference potential with curvature κ. The lower potential is constant, with radial speed u (vv) and kinetic energy K = μu²/2. The upper state, at energy W above ΔV₀, has a momentum wave function obeying d²f/dp² = 2(p²/(2μ)−W)f/(ħ²κ); hb is ħ.

For a minimum (+) or maximum (−), the detuning (dd) is D = ±(hν−ΔV₀), W = K±D, and p = μu±εy/u defines the scaled momentum y (yy). The energy scale ε (ep) satisfies |κ| = 2ε³/(ħ²u²); ξ (zz) is D/ε, and η = ε/K. The theorems' variables are taken positive.

For a minimum, the solution to first order in η is taken as given: f ∝ Ai(w)+η[a(w)Ai(w)+b(w)Ai′(w)], with Airy function Ai, Ai′ = dAi/dw, w = y−ξ, a(w) = −w/20 plus a normalisation constant, and b(w) = w²/20+ξw/6+ξ²/4.
-/

open Real

namespace MomentumScalingAndFirstAiryCorrection

/-- For a minimum, with κ = 2ε³/(ħ²u²), p = μu + εy/u and W = K + D, the coefficient of f in the equation for d²f/dy², namely (ε/u)²·2(p²/(2μ) − W)/(ħ²κ), equals y − ξ + ηy²/4. -/
theorem scaled_momentum_coefficient_at_minimum (hb vv mass dd ep yy : ℝ) (hhb : 0 < hb) (hvv : 0 < vv) (hmass : 0 < mass) (hdd : 0 < dd)
    (hep : 0 < ep) (hyy : 0 < yy) :
    (ep / vv) ^ 2 * 2 / (hb ^ 2 * (2 * ep ^ 3 / (hb ^ 2 * vv ^ 2))) * ((mass * vv + ep * yy / vv) ^ 2 / (2 * mass) - mass * vv ^ 2 / 2 - dd) = yy - dd / ep + ep / (mass * vv ^ 2 / 2) * yy ^ 2 / 4 := by
  field_simp
  ring

/-- For a maximum, with κ = −2ε³/(ħ²u²), p = μu − εy/u and W = K − D, the coefficient of f in the equation for d²f/dy², namely (ε/u)²·2(p²/(2μ) − W)/(ħ²κ), equals y − ξ − ηy²/4. -/
theorem scaled_momentum_coefficient_at_maximum (hb vv mass dd ep yy : ℝ) (hhb : 0 < hb) (hvv : 0 < vv) (hmass : 0 < mass) (hdd : 0 < dd)
    (hep : 0 < ep) (hyy : 0 < yy) :
    (-(ep / vv) ^ 2) * 2 / (hb ^ 2 * (2 * ep ^ 3 / (hb ^ 2 * vv ^ 2))) * ((mass * vv - ep * yy / vv) ^ 2 / (2 * mass) - mass * vv ^ 2 / 2 + dd) = yy - dd / ep - ep / (mass * vv ^ 2 / 2) * yy ^ 2 / 4 := by
  field_simp
  ring

/-- At the lower state's momentum p = μu, where y = 0 and w = −ξ, the coefficient b(w) = w²/20 + ξw/6 + ξ²/4 of ηAi′(w) equals 2ξ²/15. -/
theorem airy_derivative_coefficient_at_lower_state_momentum (zz : ℝ) (hzz : 0 < zz) :
    (-zz) ^ 2 / 20 + zz * (-zz) / 6 + zz ^ 2 / 4 = 2 * zz ^ 2 / 15 := by
  ring

end MomentumScalingAndFirstAiryCorrection
